import Mathlib

/-!
# Heat loss and signal coefficient of a cylindrical convective accelerometer

A convective accelerometer is modelled as a uniformly heated gas in a circular cylinder of radius LL, with fixed wall temperature and acceleration along x. The fields are steady and two-dimensional, in the Boussinesq model, to first order in the Rayleigh number Ra. With x, y measured from the axis in units of LL, the temperature above that of the wall is DD·(θ₀ + Ra·θ₁), where DD is the peak overheat without acceleration. The profiles θ₀ = 1 − x² − y² and θ₁ = x(3 − 6s + 4s² − s³)/2304, with s = x² + y², are taken as given. Further, kk is the gas's thermal conductivity, X = LL·x the unscaled coordinate, and ph the polar angle from the x axis. Two sensors sit at x = ±r, y = 0. Their temperature difference is Cr·Ra·DD, where Cr is the signal coefficient.
-/

open Real

namespace HeatLossAndSignalCoefficientOf

/-- For the conduction profile DD·θ₀, the outward heat flux at the wall point X = LL, y = 0, multiplied by the circumference 2π·LL, equals 4π·kk·DD. This heat loss per unit length of the cylinder does not depend on the radius. -/
theorem conducted_heat_per_unit_length (LL DD kk : ℝ) (hLL : 0 < LL) (hDD : 0 < DD) (hkk : 0 < kk) :
    (-2) * π * LL * kk * deriv (fun X ↦ DD * (1 - (X / LL) ^ 2 - (0 / LL) ^ 2)) LL = 4 * π * kk * DD := by
  have hder : HasDerivAt (fun X ↦ DD * (1 - (X / LL) ^ 2 - (0 / LL) ^ 2)) _ LL :=
    (((((hasDerivAt_id' _).div_const LL).fun_pow 2).const_sub 1).sub_const ((0 / LL) ^ 2)).const_mul DD
  rw [hder.deriv]
  field_simp
  ring

/-- At every wall point x = cos ph, y = sin ph, one has 1 + θ₁ = 1, so the first-order temperature correction θ₁ vanishes there. -/
theorem first_order_temperature_vanishes_at_wall (ph : ℝ) :
    1 + cos ph * (3 - 6 * ((cos ph) ^ 2 + (sin ph) ^ 2) + 4 * ((cos ph) ^ 2 + (sin ph) ^ 2) ^ 2 - ((cos ph) ^ 2 + (sin ph) ^ 2) ^ 3) / 2304 = 1 := by
  norm_num

/-- The value of θ₁ at the sensor x = r, y = 0 minus its value at the sensor x = −r, y = 0 equals Cr = r(1 − r²)(3 − 3r² + r⁴)/1152. -/
theorem signal_coefficient_eq_sensor_difference (r Cr : ℝ) (hr : 0 < r) (eCr : Cr = r * (1 - r ^ 2) * (3 - 3 * r ^ 2 + r ^ 4) / 1152) :
    r * (3 - 6 * (r ^ 2 + 0 ^ 2) + 4 * (r ^ 2 + 0 ^ 2) ^ 2 - (r ^ 2 + 0 ^ 2) ^ 3) / 2304 - (-r) * (3 - 6 * ((-r) ^ 2 + 0 ^ 2) + 4 * ((-r) ^ 2 + 0 ^ 2) ^ 2 - ((-r) ^ 2 + 0 ^ 2) ^ 3) / 2304 = Cr := by
  subst eCr
  ring

end HeatLossAndSignalCoefficientOf
